import Mathlib

/-!
# Apparent activation energy of HF vapour etching with competing water

HF and water vapour adsorb on a model silicon oxide surface, where each site is empty or holds one molecule of either kind. Adsorption is in equilibrium with the gas, adsorbed molecules do not interact, and an HF–water pair on neighbouring sites reacts over the barrier w, measured from the adsorbed pair.

The variable x is 1/(k_B·T), and u and v are the heats released when HF and water adsorb. A and B are the fixed partial pressures of HF and water, each multiplied by the temperature-independent prefactor of its own adsorption constant. The weights of a site with HF and a site with water, relative to an empty site, are ax and bx; thH and thS are the coverages of HF and water. The etch rate is taken per pair of neighbouring sites and divided by the temperature-independent prefactor of the reaction's rate constant.
-/

open Real

namespace ApparentActivationEnergyOfHfVapour

/-- The apparent activation energy, which is minus the derivative of the logarithm of the etch rate with respect to 1/(k_B·T) at fixed partial pressures, equals w − u·(1 − 2·thH) − v·(1 − 2·thS). -/
theorem apparent_activation_energy_eq_barrier_sub_weighted_heats (x u v w A B ax bx thH thS : ℝ) (hx : 0 < x) (hu : 0 < u) (hv : 0 < v) (hw : 0 < w)
    (hA : 0 < A) (hB : 0 < B) (eax : ax = A * exp (u * x)) (ebx : bx = B * exp (v * x))
    (ethH : thH = ax / (1 + ax + bx)) (ethS : thS = bx / (1 + ax + bx)) :
    -deriv (fun x ↦ log (2 * exp ((-w) * x) * (A * exp (u * x)) * (B * exp (v * x)) / (1 + A * exp (u * x) + B * exp (v * x)) ^ 2)) x = w - u * (1 - 2 * thH) - v * (1 - 2 * thS) := by
  subst ethS ethH ebx eax
  have hder : HasDerivAt (fun x ↦ log (2 * exp ((-w) * x) * (A * exp (u * x)) * (B * exp (v * x)) / (1 + A * exp (u * x) + B * exp (v * x)) ^ 2)) _ x :=
    ((((((hasDerivAt_id' _).const_mul (-w)).exp.const_mul 2).fun_mul (((hasDerivAt_id' _).const_mul u).exp.const_mul A)).fun_mul (((hasDerivAt_id' _).const_mul v).exp.const_mul B)).fun_div ((((((hasDerivAt_id' _).const_mul u).exp.const_mul A).const_add 1).fun_add (((hasDerivAt_id' _).const_mul v).exp.const_mul B)).fun_pow 2) (by positivity)).log (by positivity)
  rw [hder.deriv]
  field_simp
  ring

/-- At fixed partial pressures, the derivative of the apparent activation energy with respect to 1/(k_B·T) is twice the variance of the heat released at one site. -/
theorem deriv_apparent_activation_energy_eq_two_mul_heat_variance (x u v w A B ax bx thH thS : ℝ) (hx : 0 < x) (hu : 0 < u) (hv : 0 < v) (hw : 0 < w)
    (hA : 0 < A) (hB : 0 < B) (eax : ax = A * exp (u * x)) (ebx : bx = B * exp (v * x))
    (ethH : thH = ax / (1 + ax + bx)) (ethS : thS = bx / (1 + ax + bx)) :
    deriv (fun x ↦ w - u * (1 - 2 * (A * exp (u * x) / (1 + A * exp (u * x) + B * exp (v * x)))) - v * (1 - 2 * (B * exp (v * x) / (1 + A * exp (u * x) + B * exp (v * x))))) x = 2 * (u ^ 2 * thH + v ^ 2 * thS - (u * thH + v * thS) ^ 2) := by
  subst ethS ethH ebx eax
  have hder : HasDerivAt (fun x ↦ w - u * (1 - 2 * (A * exp (u * x) / (1 + A * exp (u * x) + B * exp (v * x)))) - v * (1 - 2 * (B * exp (v * x) / (1 + A * exp (u * x) + B * exp (v * x))))) _ x :=
    ((((((((hasDerivAt_id' _).const_mul u).exp.const_mul A).fun_div (((((hasDerivAt_id' _).const_mul u).exp.const_mul A).const_add 1).fun_add (((hasDerivAt_id' _).const_mul v).exp.const_mul B)) (by positivity)).const_mul 2).const_sub 1).const_mul u).const_sub w).fun_sub (((((((hasDerivAt_id' _).const_mul v).exp.const_mul B).fun_div (((((hasDerivAt_id' _).const_mul u).exp.const_mul A).const_add 1).fun_add (((hasDerivAt_id' _).const_mul v).exp.const_mul B)) (by positivity)).const_mul 2).const_sub 1).const_mul v)
  rw [hder.deriv]
  field_simp
  ring

end ApparentActivationEnergyOfHfVapour
